import Mathlib

/-!
# Boltzmann Statistics and Midpoint Slope of a Transistor Inverter

An inverter consists of an n-type and a p-type transistor with matched current constants and no static load. Each current is proportional to exp(V_G/(mφ)) · (1 − exp(−V_D/φ)), where φ = kT/q is the thermal voltage and V_G and V_D are the magnitudes of the gate–source and drain–source voltages. The gate moves the channel barrier by the fraction 1/m of its voltage. The supply voltage is d, and s is the input voltage measured from half the supply, both in units of φ. The output, measured in the same way as s, is s/m − arsinh(exp(d/2) · sinh(s/m)). The exponential current law rests on Boltzmann statistics; for the electrons, z is the energy of the conduction-band edge at the barrier above the source Fermi level, in units of kT.
-/

open Real

namespace BoltzmannStatisticsAndMidpointSlopeOf

/-- The Boltzmann factor exp(−z) divided by the Fermi occupation 1/(1 + exp z) at the band edge equals 1 + exp(−z). -/
theorem boltzmann_factor_over_fermi_occupation (z : ℝ) (hz : 0 < z) :
    exp (-z) * (1 + exp z) = 1 + exp (-z) := by
  simp only [Real.exp_add, Real.exp_sub, Real.exp_neg]
  field_simp
  ring

/-- At s = 0, where the input is at half the supply voltage, the slope of the inverter's transfer curve is −(exp(d/2) − 1)/m. -/
theorem inverter_transfer_slope_at_midpoint (d m : ℝ) (hd : 0 < d) (hm : 0 < m) :
    deriv (fun s ↦ s / m - arsinh (exp (d / 2) * sinh (s / m))) 0 = (-(exp (d / 2) - 1)) / m := by
  have hder : HasDerivAt (fun s ↦ s / m - arsinh (exp (d / 2) * sinh (s / m))) _ 0 :=
    ((hasDerivAt_id' _).div_const m).fun_sub (((hasDerivAt_id' _).div_const m).sinh.const_mul (exp (d / 2))).arsinh
  rw [hder.deriv]
  simp
  ring

end BoltzmannStatisticsAndMidpointSlopeOf
